import Mathlib

/-!
# Attachment-limited ripening of two-dimensional islands: growth law and scaled radii

Circular monolayer islands exchange adatoms at fixed coverage. The attachment flux per edge length is kap times the adatom density's excess over the linearised Gibbs–Thomson equilibrium density cz·(1+xs/r).

Symbols: r, island radius; om, area per atom; b, edge free energy per length (in the diffusion profile: attachment flux); cz, straight-edge equilibrium density; xs, capillary length b·om/(kT); rc, critical radius, in equilibrium with the adatoms; rcdot, its time derivative; m=om·kap·cz·xs; u=r/rc; g=m/(rc·rcdot). For g>4, written gp, ua<ub are the zeros of u²−g·u+g, and p is the exponent with which the fraction of islands above u vanishes at ua.

For diffusion in a circular cell around one island: dd, diffusion coefficient; jj, attachment flux; dc, rim density minus the island's equilibrium density. In the profile, y is distance from the centre; in the flux formula, 1+y is cell radius divided by r.
-/

open Real

namespace AttachmentLimitedRipeningOfTwoDimensional

/-- The radial derivative of the edge free energy 2π·r·b divided by that of the atom number π·r²/om, which is the island's excess chemical potential, equals b·om/r. -/
theorem island_excess_chemical_potential (r b om : ℝ) (hr : 0 < r) (hb : 0 < b) (hom : 0 < om)
    (hne : deriv (fun r ↦ π * r ^ 2 / om) r ≠ 0) :
    deriv (fun r ↦ 2 * π * r * b) r / deriv (fun r ↦ π * r ^ 2 / om) r = b * om / r := by
  have hder1 : HasDerivAt (fun r ↦ 2 * π * r * b) _ r :=
    ((hasDerivAt_id' _).const_mul (2 * π)).mul_const b
  have hder2 : HasDerivAt (fun r ↦ π * r ^ 2 / om) _ r :=
    (((hasDerivAt_id' _).fun_pow 2).const_mul π).div_const om
  rw [hder1.deriv, hder2.deriv]
  field_simp
  ring

/-- At adatom density cz·(1 + xs/rc), the area per atom times the attachment flux, which is the radial growth rate, equals om·kap·cz·xs·(1/rc − 1/r). -/
theorem growth_rate_from_attachment_flux (r om kap cz xs rc : ℝ) (hr : 0 < r) (hom : 0 < om) (hkap : 0 < kap) (hcz : 0 < cz)
    (hxs : 0 < xs) (hrc : 0 < rc) :
    om * kap * (cz * (1 + xs / rc) - cz * (1 + xs / r)) = om * kap * cz * xs * (1 / rc - 1 / r) := by
  ring

/-- For the density profile (b·r/dd)·ln(y/r), with b the attachment flux, dd·y times the gradient equals b·r at every distance y > 0. The inward diffusion current is thus the same through every circle around the island. -/
theorem log_profile_carries_constant_current (y r b dd : ℝ) (hy : 0 < y) (hr : 0 < r) (hb : 0 < b) (hdd : 0 < dd) :
    dd * y * deriv (fun y ↦ b * r / dd * log (y / r)) y = b * r := by
  have hder : HasDerivAt (fun y ↦ b * r / dd * log (y / r)) _ y :=
    (((hasDerivAt_id' _).div_const r).log (by positivity)).const_mul (b * r / dd)
  rw [hder.deriv]
  field_simp

/-- The flux jj = kap·dc/(1 + kap·r·ln(1 + y)/dd) satisfies the attachment law when the density excess dc is reduced by the diffusive drop jj·r·ln(1 + y)/dd between the cell rim and the island edge. -/
theorem diffusion_corrected_flux_satisfies_attachment_law (y r kap dd dc jj : ℝ) (hy : 0 < y) (hr : 0 < r) (hkap : 0 < kap) (hdd : 0 < dd)
    (hdc : 0 < dc) (hne : 1 + kap * r * log (1 + y) / dd ≠ 0)
    (ejj : jj = kap * dc / (1 + kap * r * log (1 + y) / dd)) :
    kap * (dc - jj * r * log (1 + y) / dd) = jj := by
  subst ejj
  grind

/-- The radial derivative of the island area π·r² times the growth rate m·(1/rc − 1/r) equals 2π·m·(r/rc − 1). -/
theorem island_area_growth_rate (r rc m : ℝ) (hr : 0 < r) (hrc : 0 < rc) (hm : 0 < m) :
    deriv (fun r ↦ π * r ^ 2) r * m * (1 / rc - 1 / r) = 2 * π * m * (r / rc - 1) := by
  have hder : HasDerivAt (fun r ↦ π * r ^ 2) _ r :=
    ((hasDerivAt_id' _).fun_pow 2).const_mul π
  rw [hder.deriv]
  field_simp
  ring

/-- With the growth rate m·(1/rc − 1/r) and rcdot = m/(g·rc), the quotient-rule expression for the time derivative of u = r/rc, divided by rcdot/rc, equals −(u² − g·u + g)/u. This is the velocity of u with respect to ln rc. -/
theorem scaled_radius_velocity (u rc m g rcdot : ℝ) (hu : 0 < u) (hrc : 0 < rc) (hm : 0 < m) (hg : 0 < g)
    (ercdot : rcdot = m / (g * rc)) :
    (m * (1 / rc - 1 / (u * rc)) / rc - u * rcdot / rc) / (rcdot / rc) = (-(u ^ 2 - g * u + g)) / u := by
  subst ercdot
  field_simp
  ring

/-- At u = 2, the scaled velocity −(u² − g·u + g)/u equals (g − 4)/2. -/
theorem scaled_velocity_at_twice_critical_radius (g : ℝ) (hg : 0 < g) :
    (-(2 ^ 2 - g * 2 + g)) / 2 = (g - 4) / 2 := by
  ring

/-- For p > 0, the scaled radii ua = 2(p + 1)/(p + 2) and ub = 2(p + 1)/p have a product equal to their sum gp, so they are the zeros of u² − gp·u + gp. -/
theorem scaled_velocity_zeros_product_eq_sum (p ua ub gp : ℝ) (hp : 0 < p) (eua : ua = 2 * (p + 1) / (p + 2))
    (eub : ub = 2 * (p + 1) / p) (egp : gp = ua + ub) :
    ua * ub = gp := by
  subst egp eub eua
  field_simp
  ring

/-- For ua = 2(p + 1)/(p + 2) and ub = 2(p + 1)/p with p > 0, the ratio 2·ua/(ub − ua) equals the exponent p. -/
theorem cutoff_exponent_from_zeros (p ua ub : ℝ) (hp : 0 < p) (hne : ub - ua ≠ 0) (eua : ua = 2 * (p + 1) / (p + 2))
    (eub : ub = 2 * (p + 1) / p) :
    2 * ua / (ub - ua) = p := by
  subst eub eua
  field_simp
  ring

end AttachmentLimitedRipeningOfTwoDimensional
